import Mathlib

/-!
# Planck ceiling on the radiance of a plasma source: mode occupation, spectral radiance and a transfer example

The power that a pulsed plasma sends into optics of given etendue is bounded by assuming a Planck ceiling on its radiance. In equilibrium at temperature T, a mode of frequency ν holds n photons with weight exp(−nz), where z = hν/(k_BT); the weights sum to 1/(1 − exp(−z)). With nn photons per mode and two polarisations, the radiance per frequency interval is 2·hs·ν·nn/lam², where hs is Planck's constant h, cs the speed of light, lam the wavelength and ν = cs/lam.

The last two theorems concern one example of the transfer equation dL/dz = B_loc − L along a ray. There z is instead the optical depth, and radiances are in units of the ceiling: the ceiling is 1, the local source term B_loc is chosen as exp(−z), and the radiance L is z·exp(−z).
-/

open Real

namespace PlanckCeilingOnTheRadianceOf

/-- For z = hν/(k_BT) > 0, minus the derivative with respect to z of the logarithm of the partition sum 1/(1 − exp(−z)) equals 1/(exp(z) − 1), the mean photon number of a mode. -/
theorem mean_photon_number_from_partition_sum (z : ℝ) (hz : 0 < z) (hne : 1 - exp (-z) ≠ 0) (hne1 : exp z - 1 ≠ 0) :
    -deriv (fun z ↦ log (1 / (1 - exp (-z)))) z = 1 / (exp z - 1) := by
  have hder : HasDerivAt (fun z ↦ log (1 / (1 - exp (-z)))) _ z :=
    ((hasDerivAt_const _ 1).fun_div ((hasDerivAt_id' _).fun_neg.exp.const_sub 1) hne).log (by positivity)
  rw [hder.deriv]
  simp only [Real.exp_add, Real.exp_sub, Real.exp_neg]
  field_simp
  ring

/-- The radiance per frequency interval 2·hs·ν·nn/lam², with ν = cs/lam, multiplied by −dν/d(lam), equals 2·hs·cs²·nn/lam⁵, the radiance per wavelength interval. -/
theorem radiance_per_frequency_to_per_wavelength (lam hs cs nn : ℝ) (hlam : 0 < lam) (hhs : 0 < hs) (hcs : 0 < cs) (hnn : 0 < nn) :
    (-2) * hs * (cs / lam) * nn / lam ^ 2 * deriv (fun lam ↦ cs / lam) lam = 2 * hs * cs ^ 2 * nn / lam ^ 5 := by
  have hder : HasDerivAt (fun lam ↦ cs / lam) _ lam :=
    (hasDerivAt_const _ cs).fun_div (hasDerivAt_id' _) (by positivity)
  rw [hder.deriv]
  ring

/-- At optical depth z > 0, the example radiance L = z·exp(−z) satisfies dL/dz = exp(−z) − L, the transfer equation with the source term exp(−z). -/
theorem example_radiance_solves_transfer_equation (z : ℝ) (hz : 0 < z) :
    deriv (fun z ↦ z * exp (-z)) z = exp (-z) - z * exp (-z) := by
  have hder : HasDerivAt (fun z ↦ z * exp (-z)) _ z :=
    (hasDerivAt_id' _).fun_mul (hasDerivAt_id' _).fun_neg.exp
  rw [hder.deriv]
  ring

/-- For the example L = z·exp(−z) with B_loc = exp(−z) and z > 0, the derivative of (1 − L)·exp(z) with respect to the optical depth z equals (1 − B_loc)·exp(z). -/
theorem example_weighted_gap_to_ceiling_derivative (z : ℝ) (hz : 0 < z) :
    deriv (fun z ↦ (1 - z * exp (-z)) * exp z) z = (1 - exp (-z)) * exp z := by
  have hder : HasDerivAt (fun z ↦ (1 - z * exp (-z)) * exp z) _ z :=
    (((hasDerivAt_id' _).fun_mul (hasDerivAt_id' _).fun_neg.exp).const_sub 1).fun_mul (hasDerivAt_id' _).exp
  rw [hder.deriv]
  ring

end PlanckCeilingOnTheRadianceOf
